import Mathlib

/-!
# De Gironcoli's Sternheimer equation with Fermi–Dirac smearing

In density functional perturbation theory with Fermi–Dirac smearing of width σ and fixed Fermi level εF, the response Δψₙ to a potential change ΔV obeys (H+Q−εₙ)Δψₙ = −[θₙ−Σₘβₙₘ|ψₘ⟩⟨ψₘ|]ΔVψₙ. Here Hψₙ = εₙψₙ, θₙ is the occupation of ψₙ, and Q = Σₘαₘ|ψₘ⟩⟨ψₘ|.

For two states n and m, x = (εₙ−εF)/σ, y = (εₘ−εF)/σ and a = αₘ/σ. Their occupations are fx = 1/(1+exp(x)) and fy = 1/(1+exp(y)), with difference quotient Dxy = (fx−fy)/(x−y). The weights txy = 1/(1+exp(y−x)) and tyx = 1/(1+exp(x−y)) split the pair between its members, and bxy is βₙₘ. The component of Δψₙ along ψₘ is tyx·Dxy·⟨ψₘ|ΔV|ψₙ⟩/σ.

For a valence level n and a conduction level m separated by a gap Eg, with εF at midgap and αₘ = 0, z = exp(−Eg/(2σ)). The bracket then gives the conduction state the weight W = θₙ−βₙₘ = (1−z)/((1+z)(1+z²)); the conduction-band projector gives it weight 1.
-/

open Real

namespace DeGironcoliSSternheimerEquationWith

/-- For a level above the Fermi level (x > 0), the derivative of the Fermi–Dirac occupation with respect to the reduced energy x is −fx(1−fx). -/
theorem fermi_occupation_derivative (x fx : ℝ) (hx : 0 < x) (efx : fx = 1 / (1 + exp x)) :
    deriv (fun x ↦ 1 / (1 + exp x)) x = (-fx) * (1 - fx) := by
  subst efx
  have hder : HasDerivAt (fun x ↦ 1 / (1 + exp x)) _ x :=
    (hasDerivAt_const _ 1).fun_div ((hasDerivAt_id' _).exp.const_add 1) (by positivity)
  rw [hder.deriv]
  field_simp
  ring

/-- For two distinct levels above the Fermi level and a positive shift a, de Gironcoli's coefficient bxy = fx·txy + fy·tyx + a·tyx·Dxy satisfies (y+a−x)·tyx·Dxy = −(fx−bxy). This is the component of the Sternheimer equation along ψₘ, with the common factor ⟨ψₘ|ΔV|ψₙ⟩ left out. -/
theorem de_gironcoli_beta_satisfies_sternheimer_component_identity (x y a fx fy Dxy txy tyx bxy : ℝ) (hx : 0 < x) (hy : 0 < y) (ha : 0 < a)
    (hne : x - y ≠ 0) (efx : fx = 1 / (1 + exp x)) (efy : fy = 1 / (1 + exp y))
    (eDxy : Dxy = (fx - fy) / (x - y)) (etxy : txy = 1 / (1 + exp (y - x)))
    (etyx : tyx = 1 / (1 + exp (x - y))) (ebxy : bxy = fx * txy + fy * tyx + a * tyx * Dxy) :
    (y + a - x) * tyx * Dxy = -(fx - bxy) := by
  subst ebxy etyx etxy eDxy efy efx
  simp only [Real.exp_add, Real.exp_sub, Real.exp_neg]
  field_simp
  ring

/-- For z > 0, the weight W = (1−z)/((1+z)(1+z²)) of the conduction state falls short of 1 by (2z+z²+z³)/((1+z)(1+z²)). -/
theorem conduction_weight_deficit (z : ℝ) (hz : 0 < z) :
    1 - (1 - z) / ((1 + z) * (1 + z ^ 2)) = (2 * z + z ^ 2 + z ^ 3) / ((1 + z) * (1 + z ^ 2)) := by
  field_simp
  ring

end DeGironcoliSSternheimerEquationWith
